import Mathlib

/-!
# Recoupling four angular momenta: component identities for the sum and difference of two hyperfine couplings

Two atoms a and b have electronic angular momenta j₁, j₃ and nuclear spins j₂, j₄, respectively, in units of ħ. Their hyperfine couplings j₁·j₂ and j₃·j₄ are combined into K = 2(j₁·j₂ − j₃·j₄) and S = 2(j₁·j₂ + j₃·j₄). Recoupling uses the total electronic angular momentum J₁₃ = j₁ + j₃, the total nuclear spin J₂₄ = j₂ + j₄, and the differences A = j₁ − j₃ and B = j₂ − j₄.

The real numbers p1, p2, p3, p4 stand for the components of j₁, j₂, j₃, j₄ along one common Cartesian axis; components of different angular momenta commute. Thus p1 + p3, p2 + p4, p1 − p3 and p2 − p4 stand for the components of J₁₃, J₂₄, A and B. A product of two components is that axis's term in the scalar product.
-/

open Real

namespace RecouplingFourAngularMomentaComponentIdentities

/-- For real components along one axis, the term of J₁₃·B + A·J₂₄ equals the term of K = 2(j₁·j₂ − j₃·j₄). -/
theorem hyperfine_difference_recoupled_componentwise (p1 p2 p3 p4 : ℝ) :
    (p1 + p3) * (p2 - p4) + (p1 - p3) * (p2 + p4) = 2 * (p1 * p2 - p3 * p4) := by
  ring

/-- For real components along one axis, the term of J₁₃·J₂₄ + A·B equals the term of S = 2(j₁·j₂ + j₃·j₄). -/
theorem hyperfine_sum_recoupled_componentwise (p1 p2 p3 p4 : ℝ) :
    (p1 + p3) * (p2 + p4) + (p1 - p3) * (p2 - p4) = 2 * (p1 * p2 + p3 * p4) := by
  ring

end RecouplingFourAngularMomentaComponentIdentities
